import Mathlib

/-!
# Solubility switch and gel point of condensing clusters

A film consists of identical clusters that condense under exposure. Each cluster has f equivalent sites, and p is the conversion, the probability that a site has reacted. Sites react independently, bonds join random pairs of reacted sites on different clusters, and finite aggregates contain no loops. Aggregate sizes are counted in clusters. Below the gel point, at conversion 1/(f − 1), the weight-average aggregation number is (1 + p)/(1 − (f − 1)p). The developer dissolves the film as long as this average does not exceed N. The solubility switch is the conversion at which the average equals N, namely (N − 1)/(1 + N(f − 1)).
-/

open Real

namespace SolubilitySwitchAndGelPointOf

/-- The weight-average aggregation number written as one cluster plus the summed later generations, 1 + fp/(1 − (f − 1)p), equals (1 + p)/(1 − (f − 1)p). -/
theorem weight_average_over_common_denominator (f p : ℝ) (hf : 0 < f) (hp : 0 < p) (hne : 1 - (f - 1) * p ≠ 0) :
    1 + f * p / (1 - (f - 1) * p) = (1 + p) / (1 - (f - 1) * p) := by
  grind

/-- The derivative of the weight-average formula (1 + p)/(1 − (f − 1)p) with respect to the conversion p is f/(1 − (f − 1)p)². -/
theorem deriv_weight_average_wrt_conversion (f p : ℝ) (hf : 0 < f) (hp : 0 < p) (hne : 1 - (f - 1) * p ≠ 0)
    (hne1 : (1 - (f - 1) * p) ^ 2 ≠ 0) :
    deriv (fun p ↦ (1 + p) / (1 - (f - 1) * p)) p = f / (1 - (f - 1) * p) ^ 2 := by
  have hder : HasDerivAt (fun p ↦ (1 + p) / (1 - (f - 1) * p)) _ p :=
    ((hasDerivAt_id' _).const_add 1).fun_div (((hasDerivAt_id' _).const_mul (f - 1)).const_sub 1) hne
  rw [hder.deriv]
  ring

/-- At the conversion (N − 1)/(1 + N(f − 1)), the formula for the weight-average aggregation number gives the developer limit N. -/
theorem weight_average_at_switch_eq_developer_limit (f N : ℝ) (hf : 0 < f) (hN : 0 < N)
    (hne : 1 - (f - 1) * ((N - 1) / (1 + N * (f - 1))) ≠ 0) (hne1 : 1 + N * (f - 1) ≠ 0) :
    (1 + (N - 1) / (1 + N * (f - 1))) / (1 - (f - 1) * ((N - 1) / (1 + N * (f - 1)))) = N := by
  grind

/-- The conversion at the gel point minus the conversion at the solubility switch equals f/((f − 1)(1 + N(f − 1))). -/
theorem gel_point_sub_switch_conversion (f N : ℝ) (hf : 0 < f) (hN : 0 < N) (hne : f - 1 ≠ 0) (hne1 : 1 + N * (f - 1) ≠ 0)
    (hne2 : (f - 1) * (1 + N * (f - 1)) ≠ 0) :
    1 / (f - 1) - (N - 1) / (1 + N * (f - 1)) = f / ((f - 1) * (1 + N * (f - 1))) := by
  grind

end SolubilitySwitchAndGelPointOf
